import Mathlib

/-!
# Identities for the Maier–Saupe mean-field theory of a biquadratic magnet

Classical unit spins n = (n₁, n₂, n₃) on a lattice interact by biquadratic exchange alone. In mean-field theory, in the principal axes of the mean quadrupole tensor, a stationary single-spin density is proportional to exp(λ₁n₁² + λ₂n₂² + λ₃n₃²).

Let θ be the angle from axis 3. Then ph is the azimuth about that axis and r = sin θ, so n₁ = r cos(ph) and n₂ = r sin(ph). The coefficients b1 and b2 stand for λ₁ and λ₂, and wt = exp(b1·n₁² + b2·n₂²) is the azimuth-dependent factor of the unnormalised density. Further, u = cos θ, and Px = (3u² − 1)/2 is the Legendre polynomial P₂(u), whose average is the order parameter of a uniaxial state.

The theorems are pointwise identities, stated for positive ph, r, b1, b2 and u.
-/

open Real

namespace IdentitiesForTheMaierSaupeMean

/-- For positive ph, r, b1 and b2, the derivative of n₁n₂·wt with respect to the azimuth ph, at fixed r, equals [n₁² − n₂² − 2(b1 − b2)n₁²n₂²]·wt. -/
theorem azimuthal_deriv_of_n1_n2_mul_weight (ph r b1 b2 wt : ℝ) (hph : 0 < ph) (hr : 0 < r) (hb1 : 0 < b1) (hb2 : 0 < b2)
    (ewt : wt = exp (r ^ 2 * (b1 * (cos ph) ^ 2 + b2 * (sin ph) ^ 2))) :
    deriv (fun ph ↦ r ^ 2 * cos ph * sin ph * exp (r ^ 2 * (b1 * (cos ph) ^ 2 + b2 * (sin ph) ^ 2))) ph = (r ^ 2 * ((cos ph) ^ 2 - (sin ph) ^ 2) - 2 * (b1 - b2) * r ^ 4 * (cos ph) ^ 2 * (sin ph) ^ 2) * wt := by
  subst ewt
  have hder : HasDerivAt (fun ph ↦ r ^ 2 * cos ph * sin ph * exp (r ^ 2 * (b1 * (cos ph) ^ 2 + b2 * (sin ph) ^ 2))) _ ph :=
    (((hasDerivAt_id' _).cos.const_mul (r ^ 2)).fun_mul (hasDerivAt_id' _).sin).fun_mul (((((hasDerivAt_id' _).cos.fun_pow 2).const_mul b1).fun_add (((hasDerivAt_id' _).sin.fun_pow 2).const_mul b2)).const_mul (r ^ 2)).exp
  rw [hder.deriv]
  ring

/-- For u > 0, the squared spin component along axis 3 is u² = (2/3)P₂(u) + 1/3. -/
theorem cos_sq_in_terms_of_legendre_p2 (u Px : ℝ) (hu : 0 < u) (ePx : Px = (3 * u ^ 2 - 1) / 2) :
    u ^ 2 = 2 * Px / 3 + 1 / 3 := by
  subst ePx
  ring

/-- For u > 0, the quantity (3/2)u²(1 − u²), that is (3/2)cos²θ sin²θ, equals (1 + P₂(u) − 2P₂(u)²)/3. -/
theorem cos_sq_mul_sin_sq_in_terms_of_legendre_p2 (u Px : ℝ) (hu : 0 < u) (ePx : Px = (3 * u ^ 2 - 1) / 2) :
    3 * u ^ 2 * (1 - u ^ 2) / 2 = (1 + Px - 2 * Px ^ 2) / 3 := by
  subst ePx
  ring

end IdentitiesForTheMaierSaupeMean
